import Mathlib

/-!
# Gas depletion by knock-out in front of a sputtering target

Sputtered atoms leave a target along its normal and cross a thin slab of gas on the target face. Each knock-out collision removes one gas atom from the slab for good. The gas atoms count as resting, and the weakening of the sputtered flux is neglected. Gas is exchanged with the surroundings by free molecular flow through the open face; the target returns every gas atom that strikes it, and the net flow through the edges is zero. The temperature is the same inside and outside.

g is the number of sputtered atoms per unit area and time, q the knock-out cross section, d the slab thickness, and vv the mean speed of the gas atoms. N0 is the fixed gas density outside, ns the steady density in the slab, and nt the uniform density there at time t after the flux is switched on. Per gas atom, k1 = vv/(4d) is the thermal exchange rate and r1 = gq the knock-out rate.
-/

open Real

namespace GasDepletionByKnockOutIn

/-- At the density ns = N0/(1 + 4gqd/vv), the thermal inflow per unit area equals the thermal outflow plus the knock-out loss. -/
theorem steady_density_balances_gas_flows (g q d vv N0 ns : ℝ) (hg : 0 < g) (hq : 0 < q) (hd : 0 < d) (hvv : 0 < vv) (hN0 : 0 < N0)
    (ens : ns = N0 / (1 + 4 * g * q * d / vv)) :
    vv * N0 / 4 = vv * ns / 4 + g * q * ns * d := by
  subst ens
  field_simp

/-- The density that relaxes exponentially to ns at the rate k1 + r1 satisfies the rate equation: its time derivative is the net thermal inflow k1(N0 − nt) minus the knock-out loss r1·nt. -/
theorem density_relaxation_satisfies_rate_equation (g q d vv N0 t k1 ns r1 nt : ℝ) (hg : 0 < g) (hq : 0 < q) (hd : 0 < d) (hvv : 0 < vv)
    (hN0 : 0 < N0) (ht : 0 < t) (ek1 : k1 = vv / (4 * d))
    (ens : ns = N0 / (1 + 4 * g * q * d / vv)) (er1 : r1 = g * q)
    (ent : nt = ns + (N0 - ns) * exp ((-(k1 + r1)) * t)) :
    deriv (fun t ↦ N0 / (1 + 4 * g * q * d / vv) + (N0 - N0 / (1 + 4 * g * q * d / vv)) * exp ((-(vv / (4 * d) + g * q)) * t)) t = k1 * (N0 - nt) - r1 * nt := by
  subst ent er1 ens ek1
  have hder : HasDerivAt (fun t ↦ N0 / (1 + 4 * g * q * d / vv) + (N0 - N0 / (1 + 4 * g * q * d / vv)) * exp ((-(vv / (4 * d) + g * q)) * t)) _ t :=
    (((hasDerivAt_id' _).const_mul (-(vv / (4 * d) + g * q))).exp.const_mul (N0 - N0 / (1 + 4 * g * q * d / vv))).const_add (N0 / (1 + 4 * g * q * d / vv))
  rw [hder.deriv]
  field_simp
  ring

/-- At time zero, the exponential expression for the density in the slab equals the outside density N0. -/
theorem density_relaxation_starts_at_outside_density (g q d vv N0 : ℝ) (hg : 0 < g) (hq : 0 < q) (hd : 0 < d) (hvv : 0 < vv) (hN0 : 0 < N0) :
    N0 / (1 + 4 * g * q * d / vv) + (N0 - N0 / (1 + 4 * g * q * d / vv)) * exp ((-(vv / (4 * d) + g * q)) * 0) = N0 := by
  norm_num

/-- The time constant 1/(k1 + r1) equals the thermal exchange time 4d/vv divided by 1 + 4gqd/vv. -/
theorem time_constant_eq_thermal_time_div_knockout_factor (g q d vv k1 r1 : ℝ) (hg : 0 < g) (hq : 0 < q) (hd : 0 < d) (hvv : 0 < vv)
    (ek1 : k1 = vv / (4 * d)) (er1 : r1 = g * q) :
    1 / (k1 + r1) = 4 * d / vv / (1 + 4 * g * q * d / vv) := by
  subst er1 ek1
  field_simp

end GasDepletionByKnockOutIn
